import Mathlib

/-!
# HEMT cutoff frequency: crossover values of the circuit elements and the role of the drain-source capacitance

A HEMT is modelled by a small-signal circuit of lumped, linear, positive, frequency-independent elements. Gm is the intrinsic transconductance, Go the output conductance, Ca the gate-source capacitance, Cb the gate-drain capacitance and Rt the sum of source and drain access resistances.

The low-frequency 1/f asymptote of the short-circuit current gain |h₂₁| reaches one at f_T. The delay τ = 1/(2πf_T) is taken as given:

τ = (Ca + Cb)/Gm·(1 + Rt·Go) + Cb·Rt.

An element's crossover value is τ with that element set to zero, divided by the derivative of τ with respect to it (assumed nonzero).

The dimensionless groups are kk = Cb/(Ca + Cb), rr = Gm·Rt, dd = Go/Gm, pS = rr·(kk + dd) and mz, the drain-source capacitance divided by Ca + Cb. With x = f/f_T, h₂₁ has denominator jx(1 + jβx), where β = rr·(kk·(1 − kk) + mz)/(1 + pS)².
-/

open Real

namespace HemtCutoffFrequencyCrossoverValuesOf

/-- The delay at zero total access resistance, divided by the derivative of the delay with respect to Rt, gives the crossover resistance 1/(Go + Gm·Cb/(Ca + Cb)). -/
theorem access_resistance_crossover (Gm Go Ca Cb Rt : ℝ) (hGm : 0 < Gm) (hGo : 0 < Go) (hCa : 0 < Ca) (hCb : 0 < Cb)
    (hRt : 0 < Rt) (hne : deriv (fun Rt ↦ (Ca + Cb) / Gm * (1 + Rt * Go) + Cb * Rt) Rt ≠ 0) :
    ((Ca + Cb) / Gm * (1 + 0 * Go) + Cb * 0) / deriv (fun Rt ↦ (Ca + Cb) / Gm * (1 + Rt * Go) + Cb * Rt) Rt = 1 / (Go + Gm * Cb / (Ca + Cb)) := by
  have hder : HasDerivAt (fun Rt ↦ (Ca + Cb) / Gm * (1 + Rt * Go) + Cb * Rt) _ Rt :=
    ((((hasDerivAt_id' _).mul_const Go).const_add 1).const_mul ((Ca + Cb) / Gm)).fun_add ((hasDerivAt_id' _).const_mul Cb)
  rw [hder.deriv]
  field_simp
  ring

/-- The delay at zero output conductance, divided by the derivative of the delay with respect to Go, gives the crossover conductance (1 + Gm·Rt·Cb/(Ca + Cb))/Rt. -/
theorem output_conductance_crossover (Gm Go Ca Cb Rt : ℝ) (hGm : 0 < Gm) (hGo : 0 < Go) (hCa : 0 < Ca) (hCb : 0 < Cb)
    (hRt : 0 < Rt) (hne : deriv (fun Go ↦ (Ca + Cb) / Gm * (1 + Rt * Go) + Cb * Rt) Go ≠ 0) :
    ((Ca + Cb) / Gm * (1 + Rt * 0) + Cb * Rt) / deriv (fun Go ↦ (Ca + Cb) / Gm * (1 + Rt * Go) + Cb * Rt) Go = (1 + Gm * Rt * Cb / (Ca + Cb)) / Rt := by
  have hder : HasDerivAt (fun Go ↦ (Ca + Cb) / Gm * (1 + Rt * Go) + Cb * Rt) _ Go :=
    ((((hasDerivAt_id' _).const_mul Rt).const_add 1).const_mul ((Ca + Cb) / Gm)).add_const (Cb * Rt)
  rw [hder.deriv]
  field_simp
  ring

/-- The delay at zero gate-drain capacitance, divided by the derivative of the delay with respect to Cb, gives the crossover capacitance Ca·(1 + Rt·Go)/(1 + Rt·Go + Gm·Rt). -/
theorem gate_drain_capacitance_crossover (Gm Go Ca Cb Rt : ℝ) (hGm : 0 < Gm) (hGo : 0 < Go) (hCa : 0 < Ca) (hCb : 0 < Cb)
    (hRt : 0 < Rt) (hne : deriv (fun Cb ↦ (Ca + Cb) / Gm * (1 + Rt * Go) + Cb * Rt) Cb ≠ 0) :
    ((Ca + 0) / Gm * (1 + Rt * Go) + 0 * Rt) / deriv (fun Cb ↦ (Ca + Cb) / Gm * (1 + Rt * Go) + Cb * Rt) Cb = Ca * (1 + Rt * Go) / (1 + Rt * Go + Gm * Rt) := by
  have hder : HasDerivAt (fun Cb ↦ (Ca + Cb) / Gm * (1 + Rt * Go) + Cb * Rt) _ Cb :=
    ((((hasDerivAt_id' _).const_add Ca).div_const Gm).mul_const (1 + Rt * Go)).fun_add ((hasDerivAt_id' _).mul_const Rt)
  rw [hder.deriv]
  field_simp
  ring

/-- The delay at zero gate-source capacitance, divided by the derivative of the delay with respect to Ca, gives the crossover capacitance Cb·(1 + Rt·Go + Gm·Rt)/(1 + Rt·Go). -/
theorem gate_source_capacitance_crossover (Gm Go Ca Cb Rt : ℝ) (hGm : 0 < Gm) (hGo : 0 < Go) (hCa : 0 < Ca) (hCb : 0 < Cb)
    (hRt : 0 < Rt) (hne : deriv (fun Ca ↦ (Ca + Cb) / Gm * (1 + Rt * Go) + Cb * Rt) Ca ≠ 0) :
    ((0 + Cb) / Gm * (1 + Rt * Go) + Cb * Rt) / deriv (fun Ca ↦ (Ca + Cb) / Gm * (1 + Rt * Go) + Cb * Rt) Ca = Cb * (1 + Rt * Go + Gm * Rt) / (1 + Rt * Go) := by
  have hder : HasDerivAt (fun Ca ↦ (Ca + Cb) / Gm * (1 + Rt * Go) + Cb * Rt) _ Ca :=
    ((((hasDerivAt_id' _).add_const Cb).div_const Gm).mul_const (1 + Rt * Go)).add_const (Cb * Rt)
  rw [hder.deriv]
  field_simp
  ring

/-- At fixed kk, rr and dd, the derivative of the coefficient β with respect to the normalized drain-source capacitance mz is rr/(1 + pS)². -/
theorem beta_slope_in_normalized_drain_source_capacitance (kk rr dd mz pS : ℝ) (hkk : 0 < kk) (hrr : 0 < rr) (hdd : 0 < dd) (hmz : 0 < mz)
    (epS : pS = rr * (kk + dd)) :
    deriv (fun mz ↦ rr * (kk * (1 - kk) + mz) / (1 + rr * (kk + dd)) ^ 2) mz = rr / (1 + pS) ^ 2 := by
  subst epS
  have hder : HasDerivAt (fun mz ↦ rr * (kk * (1 - kk) + mz) / (1 + rr * (kk + dd)) ^ 2) _ mz :=
    (((hasDerivAt_id' _).const_add (kk * (1 - kk))).const_mul rr).div_const ((1 + rr * (kk + dd)) ^ 2)
  rw [hder.deriv]
  ring

end HemtCutoffFrequencyCrossoverValuesOf
